import Mathlib

/-!
# Sheath space charge and the negative-ion shift of the floating potential

A non-emitting wall floats in a steady, unmagnetised plasma with a thin collisionless sheath, Boltzmann electrons (temperature Tₑ, in energy units) and cold, singly charged positive ions (mass M). The potential V is zero at the sheath edge, and y = −eV/Tₑ.

Without negative ions, the space charge in units of e times the edge density is 1/√(1 + 2wy) − exp(−y), where w = Tₑ/(Mu²) and u is the ion entry speed.

Now add singly charged Boltzmann negative ions of temperature T₋. Here gs = Tₑ/T₋, and al is the ratio of negative-ion to electron density at the edge. Assume the marginal Bohm condition and a negative-ion flux negligible against the electron flux. Current balance then shifts the barrier, the value of y at the wall, by G = ½ ln(1 + gs·al) − (3/2) ln(1 + al).
-/

open Real

namespace SheathSpaceChargeAndTheNegative

/-- For w > 0, the derivative of the normalised space charge 1/√(1 + 2wy) − exp(−y) with respect to y equals 1 − w at the sheath edge y = 0. -/
theorem space_charge_slope_at_sheath_edge (w : ℝ) (hw : 0 < w) (hne : √(1 + 2 * w * 0) ≠ 0) :
    deriv (fun y ↦ 1 / √(1 + 2 * w * y) - exp (-y)) 0 = 1 - w := by
  have hder : HasDerivAt (fun y ↦ 1 / √(1 + 2 * w * y) - exp (-y)) _ 0 :=
    ((hasDerivAt_const _ 1).fun_div ((((hasDerivAt_id' _).const_mul (2 * w)).const_add 1).sqrt (by positivity)) (by positivity)).fun_sub (hasDerivAt_id' _).fun_neg.exp
  rw [hder.deriv]
  simp
  ring

/-- For a temperature ratio gs > 0, the derivative of the barrier shift G with respect to the density ratio al equals (gs − 3)/2 at al = 0. -/
theorem barrier_shift_slope_at_zero_negative_ion_density (gs : ℝ) (hgs : 0 < gs) :
    deriv (fun al ↦ log (1 + gs * al) / 2 - 3 * log (1 + al) / 2) 0 = (gs - 3) / 2 := by
  have hder : HasDerivAt (fun al ↦ log (1 + gs * al) / 2 - 3 * log (1 + al) / 2) _ 0 :=
    (((((hasDerivAt_id' _).const_mul gs).const_add 1).log (by positivity)).div_const 2).fun_sub (((((hasDerivAt_id' _).const_add 1).log (by positivity)).const_mul 3).div_const 2)
  rw [hder.deriv]
  ring

end SheathSpaceChargeAndTheNegative
